import Mathlib

/-!
# The Kramers–Pasternack recursion and its boundary term at the convergence limit

An electron obeys the nonrelativistic, spinless Schrödinger equation around a fixed point nucleus of charge Ze, with principal and orbital quantum numbers n and l (positive reals in the theorems). With x = Zr/a₀ (a₀ the Bohr radius), Mₖ = ⟨xᵏ⟩; M1, M2, Mm1 denote M₁, M₂, M₋₁. The normalised reduced radial function starts as Cx^(l+1). For s > −2l−1 the Kramers–Pasternack recursion reads

(s+1)Mₛ/n² − (2s+1)Mₛ₋₁ + (s/4)[(2l+1)²−s²]Mₛ₋₂ = 0.

At s = −2l−1 the last moment diverges; the correct relation omits that term and has the boundary term (2l+1)²C²/2 on the right. For p states (l = 1), Pm2 and Pm3 are M₋₂ and M₋₃, Cp is C², Tm4 is the true M₋₄ from this relation, and Wm4 is the wrong value obtained with zero on the right. The formulas for the moments and Cp enter as hypotheses.
-/

open Real

namespace TheKramersPasternackRecursionAndIts

/-- The four contributions to the coefficient of C²x^(s+2l+1) in twice the recursion's boundary term, taken at a small cutoff x, add up to s(s − 2l − 1)/2. -/
theorem boundary_term_leading_coefficient (s l : ℝ) (hl : 0 < l) :
    (l + 1) ^ 2 - l * (l + 1) - (s + 1) * (l + 1) + s * (s + 1) / 2 = s * (s - 2 * l - 1) / 2 := by
  ring

/-- The closed forms of M₁ and M₋₁ satisfy the recursion at s = 1: 2M₁/n² + l(l+1)M₋₁ = 3. -/
theorem moments_satisfy_recursion_at_s_one (n l M1 Mm1 : ℝ) (hn : 0 < n) (hl : 0 < l) (eM1 : M1 = (3 * n ^ 2 - l * (l + 1)) / 2)
    (eMm1 : Mm1 = 1 / n ^ 2) :
    2 / n ^ 2 * M1 + l * (l + 1) * Mm1 = 3 := by
  subst eMm1 eM1
  field_simp
  ring

/-- The closed forms of M₁ and M₂ satisfy the recursion at s = 2: 3M₂/n² + (4l(l+1) − 3)/2 = 5M₁. -/
theorem moments_satisfy_recursion_at_s_two (n l M1 M2 : ℝ) (hn : 0 < n) (hl : 0 < l) (eM1 : M1 = (3 * n ^ 2 - l * (l + 1)) / 2)
    (eM2 : M2 = n ^ 2 * (5 * n ^ 2 + 1 - 3 * l * (l + 1)) / 2) :
    3 / n ^ 2 * M2 + (4 * l * (l + 1) - 3) / 2 = 5 * M1 := by
  subst eM2 eM1
  field_simp
  ring

/-- For a p state, the relation at s = −3 with the boundary term omitted gives the wrong value 2/(15n⁵) for M₋₄. -/
theorem wrong_inverse_fourth_moment_without_boundary_term (n Pm3 Wm4 : ℝ) (hn : 0 < n) (ePm3 : Pm3 = 2 / (n ^ 3 * (2 * 1 + 1)) / (1 * (1 + 1)))
    (eWm4 : Wm4 = 2 * Pm3 / (5 * n ^ 2)) :
    Wm4 = 2 / (15 * n ^ 5) := by
  subst eWm4 ePm3
  ring

/-- For a p state, the Cauchy–Schwarz ratio M₋₂M₋₄/M₋₃² formed with the wrong value of M₋₄ equals 4/(5n²). -/
theorem cauchy_schwarz_ratio_without_boundary_term (n Pm2 Pm3 Wm4 : ℝ) (hn : 0 < n) (ePm2 : Pm2 = 2 / (n ^ 3 * (2 * 1 + 1)))
    (ePm3 : Pm3 = 2 / (n ^ 3 * (2 * 1 + 1)) / (1 * (1 + 1)))
    (eWm4 : Wm4 = 2 * Pm3 / (5 * n ^ 2)) :
    Pm2 * Wm4 / Pm3 ^ 2 = 4 / (5 * n ^ 2) := by
  subst eWm4 ePm3 ePm2
  field_simp
  ring

/-- For a p state with C² = 4(n² − 1)/(9n⁵), the relation at s = −3 with the boundary term 9C²/2 gives M₋₄ = 2(3n² − 2)/(15n⁵). -/
theorem inverse_fourth_moment_with_boundary_term (n Cp Pm3 Tm4 : ℝ) (hn : 0 < n) (eCp : Cp = 4 * (n ^ 2 - 1) / (9 * n ^ 5))
    (ePm3 : Pm3 = 2 / (n ^ 3 * (2 * 1 + 1)) / (1 * (1 + 1)))
    (eTm4 : Tm4 = (2 * Pm3 / n ^ 2 + 9 * Cp / 2) / 5) :
    Tm4 = 2 * (3 * n ^ 2 - 2) / (15 * n ^ 5) := by
  subst eTm4 ePm3 eCp
  ring

/-- For a p state, the Cauchy–Schwarz ratio M₋₂M₋₄/M₋₃² formed with the true value of M₋₄ equals 4(3n² − 2)/(5n²). -/
theorem cauchy_schwarz_ratio_with_boundary_term (n Pm2 Pm3 Cp Tm4 : ℝ) (hn : 0 < n) (ePm2 : Pm2 = 2 / (n ^ 3 * (2 * 1 + 1)))
    (ePm3 : Pm3 = 2 / (n ^ 3 * (2 * 1 + 1)) / (1 * (1 + 1)))
    (eCp : Cp = 4 * (n ^ 2 - 1) / (9 * n ^ 5))
    (eTm4 : Tm4 = (2 * Pm3 / n ^ 2 + 9 * Cp / 2) / 5) :
    Pm2 * Tm4 / Pm3 ^ 2 = 4 * (3 * n ^ 2 - 2) / (5 * n ^ 2) := by
  subst eTm4 eCp ePm3 ePm2
  field_simp
  ring

/-- For a p state, the true value of M₋₄ minus the value obtained without the boundary term equals 9C²/10. -/
theorem inverse_fourth_moment_deficit_from_omitted_boundary_term (n Cp Pm3 Tm4 Wm4 : ℝ) (hn : 0 < n) (eCp : Cp = 4 * (n ^ 2 - 1) / (9 * n ^ 5))
    (ePm3 : Pm3 = 2 / (n ^ 3 * (2 * 1 + 1)) / (1 * (1 + 1)))
    (eTm4 : Tm4 = (2 * Pm3 / n ^ 2 + 9 * Cp / 2) / 5) (eWm4 : Wm4 = 2 * Pm3 / (5 * n ^ 2)) :
    Tm4 - Wm4 = 9 * Cp / 10 := by
  subst eWm4 eTm4 ePm3 eCp
  ring

end TheKramersPasternackRecursionAndIts
